import Mathlib

/-!
# Two-photon laser writing: radical density and angular spread of the focus

A laser focused into a resist produces radicals by two-photon absorption. Each consumed initiator gives one radical, and radicals neither move nor vanish during the exposure. The photon flux density N is constant while the light is on. In the first theorem, t is the illumination time, R0 is the initial initiator density, and G = σ₂N² is the rate constant of initiator consumption, with σ₂ the effective two-photon cross-section.

The second theorem concerns the focusing cone. Each plane wave in it has a direction cosine c = cos θ, where θ is its angle to the optical axis. The symbol q is the cosine of the cone's half-angle, so c runs from q at the rim to 1 on the axis. Averages of c are weighted by the amplitudes of the plane waves.
-/

open Real

namespace TwoPhotonLaserWritingRadicalDensity

/-- The radical density R0·(1 − exp(−G·t)) has a time derivative equal to G times the density of initiator still left. -/
theorem radical_density_satisfies_rate_equation (t R0 G : ℝ) (ht : 0 < t) (hR0 : 0 < R0) (hG : 0 < G) :
    deriv (fun t ↦ R0 * (1 - exp ((-G) * t))) t = (R0 - R0 * (1 - exp ((-G) * t))) * G := by
  have hder : HasDerivAt (fun t ↦ R0 * (1 - exp ((-G) * t))) _ t :=
    (((hasDerivAt_id' _).const_mul (-G)).exp.const_sub 1).const_mul R0
  rw [hder.deriv]
  ring

/-- If half of the amplitude weight lies on the axis (c = 1) and half at the rim of the cone (c = q), the variance of the direction cosine c is (1 − q)²/4. -/
theorem variance_of_direction_cosine_for_equal_axis_and_rim_weights (q : ℝ) (hq : 0 < q) :
    (1 + q ^ 2) / 2 - ((1 + q) / 2) ^ 2 = (1 - q) ^ 2 / 4 := by
  ring

end TwoPhotonLaserWritingRadicalDensity
